import Mathlib

/-!
# Mixing quotient for halogen molecules formed at a reactor wall

Halogen atoms A and B reach a wall with constant positive fluxes GA and GB; Gt = GA + GB, xA = GA/Gt, xB = GB/Gt. The wall has N identical sites per unit area, fractions ya and yb holding A and B. Both kinds stick to empty sites with equal probability and pick up any adsorbed atom with probability p (Eley–Rideal step); nothing else changes a site. A₂, AB and B₂ form at rates p·GA·ya, p·(GA·yb + GB·ya) and p·GB·yb. The mixing quotient Qy is the squared AB rate divided by the product of the other two.

If flux A is switched on at time t = 0 over a wall in steady state under B alone, the model gives Qy − 4 = w²/[xB·(1 − w)·(xB + xA·w)], with w = exp(−p·Gt·t/N). The settling condition is that this excess equals a positive tolerance tol.
-/

open Real

namespace MixingQuotientForHalogenMoleculesFormed

/-- For positive fluxes and coverages, the mixing quotient equals 4 plus (xB·ya − xA·yb)²/(xA·xB·ya·yb). Here xB·ya − xA·yb is the departure of the adsorbed layer from the composition of the flux. -/
theorem mixing_quotient_eq_four_add_composition_term (GA GB ya yb Qy Gt xA xB : ℝ) (hGA : 0 < GA) (hGB : 0 < GB) (hya : 0 < ya) (hyb : 0 < yb)
    (eQy : Qy = (GA * yb + GB * ya) ^ 2 / (GA * ya * GB * yb)) (eGt : Gt = GA + GB)
    (exA : xA = GA / Gt) (exB : xB = GB / Gt) :
    Qy = 4 + (xB * ya - xA * yb) ^ 2 / (xA * xB * ya * yb) := by
  subst exB exA eGt eQy
  field_simp
  ring

/-- The expression w² − tol·xB·(1 − w)·(xB + xA·w), the difference of the two sides of the settling condition with denominators cleared, equals the quadratic (1 + tol·xA·xB)·w² − tol·xB·(xA − xB)·w − tol·xB². -/
theorem cleared_settling_condition_expands_to_quadratic (GA GB w tol Gt xA xB : ℝ) (hGA : 0 < GA) (hGB : 0 < GB) (hw : 0 < w) (htol : 0 < tol)
    (eGt : Gt = GA + GB) (exA : xA = GA / Gt) (exB : xB = GB / Gt) :
    w ^ 2 - tol * xB * (1 - w) * (xB + xA * w) = (1 + tol * xA * xB) * w ^ 2 - tol * xB * (xA - xB) * w - tol * xB ^ 2 := by
  subst exB exA eGt
  ring

/-- For the flux fractions xA and xB, the discriminant of the settling condition's quadratic in w equals xB²·(tol² + 4·tol). -/
theorem settling_quadratic_discriminant (GA GB tol Gt xA xB : ℝ) (hGA : 0 < GA) (hGB : 0 < GB) (htol : 0 < tol)
    (eGt : Gt = GA + GB) (exA : xA = GA / Gt) (exB : xB = GB / Gt) :
    (tol * xB * (xA - xB)) ^ 2 + 4 * (1 + tol * xA * xB) * tol * xB ^ 2 = xB ^ 2 * (tol ^ 2 + 4 * tol) := by
  subst exB exA eGt
  field_simp
  ring

end MixingQuotientForHalogenMoleculesFormed
